import Mathlib

/-!
# Effective Lindblad dynamics after eliminating decaying excited states: two algebraic steps

Stable ground states with Hamiltonian H_g couple weakly, through the excitation V₊ and its adjoint V₋, to excited states with non-Hermitian Hamiltonian K = H_e − iΓ/2, where Γ is the positive definite decay operator (ħ = 1). Eliminating the excited states gives an effective Lindblad equation. With A = K⁻¹V₊, the operator norms are an = ‖A‖ and mm = ‖H_g − V₋A‖. The residual is the difference between applying the full generator after attaching the excited amplitudes −Aψ to ground states ψ and applying the effective generator before attaching them.

For one driven ground state and one excited level, with H_g = 0, Om is the Rabi frequency, De the detuning (transition minus laser frequency), g the total population decay rate, and Nn = 4De² + g². The ground state has energy shift δ = −Om²·De/Nn and total jump rate R = g·Om²/Nn, and ‖A‖² = Om²/Nn.
-/

open Real

namespace EffectiveLindbladDynamicsAfterEliminatingDecaying

/-- For positive an and mm, the two contributions 2·an·mm and 4·mm·an·(2 + an) to the trace-norm bound on the residual add up to 2·an·(5 + 2·an)·mm. -/
theorem residual_bound_terms_sum (an mm : ℝ) (han : 0 < an) (hmm : 0 < mm) :
    2 * an * mm + 4 * mm * an * (2 + an) = 2 * an * (5 + 2 * an) * mm := by
  ring

/-- For one excited level with positive Rabi frequency and decay rate, the squared energy shift and the square of half the jump rate add up to δ² + (R/2)² = (Om²/Nn)·Om²/4. -/
theorem shift_sq_add_half_jump_rate_sq (Om g De Nn : ℝ) (hOm : 0 < Om) (hg : 0 < g) (hne : Nn ≠ 0) (hne1 : 2 * Nn ≠ 0)
    (eNn : Nn = 4 * De ^ 2 + g ^ 2) :
    (Om ^ 2 * De / Nn) ^ 2 + (g * Om ^ 2 / (2 * Nn)) ^ 2 = Om ^ 2 / Nn * Om ^ 2 / 4 := by
  subst eNn
  field_simp
  ring

end EffectiveLindbladDynamicsAfterEliminatingDecaying
